import Mathlib

/-!
# Axial zeros and amplitude of a focused wave at finite Fresnel number

A uniform converging wave of wavelength λ leaves a circular aperture of radius a towards a geometrical focus at distance f. The aperture is low (a² ≪ f²), and the field is taken on the axis near the focus, at distance z from the aperture, many wavelengths away. In this approximation the axial intensity divided by its value at the focus is g², with g = (1 + ep) sin(b·ep)/(b·ep).

Here n = a²/(λf) is the Fresnel number, b = πn/2, and ep = f/z − 1, which is positive between aperture and focus. The first zeros of g are at f/z = 1 ± 2/n. Their positions are given by the scaled displacement from the focus, w = n(z/f − 1).
-/

open Real

namespace AxialZerosAndAmplitudeOfA

/-- The first axial zero on the aperture side of the focus, at f/z = 1 + 2/n, has the scaled displacement w = −2n/(n + 2). -/
theorem scaled_displacement_of_near_axial_zero (n : ℝ) (hn : 0 < n) :
    n * (1 / (1 + 2 / n) - 1) = (-2) * n / (n + 2) := by
  field_simp
  ring

/-- For n > 2, the first axial zero beyond the focus, at f/z = 1 − 2/n, has the scaled displacement w = 2n/(n − 2). -/
theorem scaled_displacement_of_far_axial_zero (n : ℝ) (hn : 0 < n) (hne : 1 - 2 / n ≠ 0) (hne1 : n - 2 ≠ 0) :
    n * (1 / (1 - 2 / n) - 1) = 2 * n / (n - 2) := by
  field_simp
  ring

/-- Between aperture and focus, away from the axial zeros, the derivative of the logarithm of the relative axial amplitude g with respect to ep is 1/(1 + ep) + b cot(b·ep) − 1/ep. -/
theorem deriv_log_relative_axial_amplitude (b ep : ℝ) (hb : 0 < b) (hep : 0 < ep) (hne : sin (b * ep) ≠ 0) :
    deriv (fun ep ↦ log ((1 + ep) * sin (b * ep) / (b * ep))) ep = 1 / (1 + ep) + b * cos (b * ep) / sin (b * ep) - 1 / ep := by
  have hder : HasDerivAt (fun ep ↦ log ((1 + ep) * sin (b * ep) / (b * ep))) _ ep :=
    ((((hasDerivAt_id' _).const_add 1).fun_mul ((hasDerivAt_id' _).const_mul b).sin).fun_div ((hasDerivAt_id' _).const_mul b) (by positivity)).log (by positivity)
  rw [hder.deriv]
  field_simp

end AxialZerosAndAmplitudeOfA
